import Mathlib

/-!
# Carrier generation through a single trap in a semiconductor

A trap in a semiconductor exchanges electrons with the conduction band and holes with the valence band. Both carriers have the same capture cross-section σ and thermal velocity v_th. The density of free electrons at the trap is nn, and that of free holes is pp. A filled trap emits electrons at the rate σ·v_th·n1, and an empty trap emits holes at the rate σ·v_th·p1, so n1 and p1 are emission rates expressed as densities. The probability that the trap is occupied by an electron is focc. It is given its steady-state value, (nn + p1)/(nn + pp + n1 + p1). All four densities are positive. Net emission means emission minus capture, and its rates are divided by σ·v_th.
-/

open Real

namespace CarrierGenerationThroughASingleTrap

/-- At the steady-state occupancy, the net electron emission rate of the trap, divided by σ·v_th, is (n1·p1 − nn·pp)/(nn + pp + n1 + p1). -/
theorem net_electron_emission_at_steady_occupancy (nn pp n1 p1 focc : ℝ) (hnn : 0 < nn) (hpp : 0 < pp) (hn1 : 0 < n1) (hp1 : 0 < p1)
    (efocc : focc = (nn + p1) / (nn + pp + n1 + p1)) :
    focc * n1 - (1 - focc) * nn = (n1 * p1 - nn * pp) / (nn + pp + n1 + p1) := by
  subst efocc
  field_simp
  ring

/-- At the steady-state occupancy, the net hole emission rate of the trap, divided by σ·v_th, is (n1·p1 − nn·pp)/(nn + pp + n1 + p1). -/
theorem net_hole_emission_at_steady_occupancy (nn pp n1 p1 focc : ℝ) (hnn : 0 < nn) (hpp : 0 < pp) (hn1 : 0 < n1) (hp1 : 0 < p1)
    (efocc : focc = (nn + p1) / (nn + pp + n1 + p1)) :
    (1 - focc) * p1 - focc * pp = (n1 * p1 - nn * pp) / (nn + pp + n1 + p1) := by
  subst efocc
  field_simp
  ring

end CarrierGenerationThroughASingleTrap
